import Mathlib

/-!
# Piezoelectric stiffening and polarisation in a laterally held polar layer

A linear piezoelectric layer with fixed lateral dimensions is strained by s along its polar axis, which is the layer normal. c3 is the stiffness at constant field, g3 the piezoelectric coefficient (stress form), ep the absolute permittivity at constant strain, and Dfix the fixed electric displacement; constant contributions from spontaneous polarisation and lateral misfit are left out.

A model cell of fixed area A has planes of charge −q and +q in alternation. Bond 1, of length b1, runs from a negative plane up to the positive one, and bond 2, of length b2, on to the next negative plane. Their force constants are k1 and k2. The bonds lengthen by t1 and t2, with dP the first-order change in polarisation, or by y1 and y2, composed of a cell lengthening w and a shift y of the positive plane at fixed cell length.
-/

open Real

namespace PiezoelectricStiffeningAndPolarisationInA

/-- At fixed electric displacement, the derivative of the normal stress with respect to the normal strain is c3 + g3²/ep. -/
theorem stiffness_at_fixed_displacement (c3 g3 ep s Dfix : ℝ) (hc3 : 0 < c3) (hg3 : 0 < g3) (hep : 0 < ep) (hs : 0 < s)
    (hDfix : 0 < Dfix) :
    deriv (fun s ↦ c3 * s - g3 * (Dfix - g3 * s) / ep) s = c3 + g3 ^ 2 / ep := by
  have hder : HasDerivAt (fun s ↦ c3 * s - g3 * (Dfix - g3 * s) / ep) _ s :=
    ((hasDerivAt_id' _).const_mul c3).fun_sub (((((hasDerivAt_id' _).const_mul g3).const_sub Dfix).const_mul g3).div_const ep)
  rw [hder.deriv]
  ring

/-- The stiffness at fixed displacement divided by the stiffness at constant field equals the permittivity ep + g3²/c3 divided by the constant-strain permittivity ep. -/
theorem stiffness_ratio_eq_permittivity_ratio (c3 g3 ep s Dfix : ℝ) (hc3 : 0 < c3) (hg3 : 0 < g3) (hep : 0 < ep) (hs : 0 < s)
    (hDfix : 0 < Dfix) :
    deriv (fun s ↦ c3 * s - g3 * (Dfix - g3 * s) / ep) s / c3 = (ep + g3 ^ 2 / c3) / ep := by
  have hder : HasDerivAt (fun s ↦ c3 * s - g3 * (Dfix - g3 * s) / ep) _ s :=
    ((hasDerivAt_id' _).const_mul c3).fun_sub (((((hasDerivAt_id' _).const_mul g3).const_sub Dfix).const_mul g3).div_const ep)
  rw [hder.deriv]
  field_simp
  ring

/-- To first order, lengthening the bonds by t1 and t2 changes the polarisation q·b1/(A·(b1 + b2)) by q/(A·(b1 + b2)) times a weighted sum of t1 and t2. The weights are 1 − b1/(b1 + b2) for bond 1 and −b1/(b1 + b2) for bond 2. -/
theorem polarisation_change_of_bond_lengthening (q A b1 b2 t1 t2 dP : ℝ) (hq : 0 < q) (hA : 0 < A) (hb1 : 0 < b1) (hb2 : 0 < b2)
    (ht1 : 0 < t1) (ht2 : 0 < t2) (hne : A * (b1 + b2 + 0 * t1 + 0 * t2) ≠ 0)
    (edP : dP = deriv (fun z ↦ q * (b1 + z * t1) / (A * (b1 + b2 + z * t1 + z * t2))) 0) :
    dP = q * ((1 - b1 / (b1 + b2)) * t1 - b1 / (b1 + b2) * t2) / (A * (b1 + b2)) := by
  subst edP
  have hder : HasDerivAt (fun z ↦ q * (b1 + z * t1) / (A * (b1 + b2 + z * t1 + z * t2))) _ 0 :=
    ((((hasDerivAt_id' _).mul_const t1).const_add b1).const_mul q).fun_div (((((hasDerivAt_id' _).mul_const t1).const_add (b1 + b2)).fun_add ((hasDerivAt_id' _).mul_const t2)).const_mul A) (by positivity)
  rw [hder.deriv]
  field_simp
  ring

/-- The elastic energy of the two bonds is the sum of a term in y² with force constant k1 + k2 and a term in w² with the series force constant k1·k2/(k1 + k2), without a product of y and w. -/
theorem elastic_energy_separates_shift_and_cell_lengthening (k1 k2 y w y1 y2 : ℝ) (hk1 : 0 < k1) (hk2 : 0 < k2) (hy : 0 < y) (hw : 0 < w)
    (ey1 : y1 = y + k2 * w / (k1 + k2)) (ey2 : y2 = (-y) + k1 * w / (k1 + k2)) :
    k1 * y1 ^ 2 / 2 + k2 * y2 ^ 2 / 2 = (k1 + k2) * y ^ 2 / 2 + k1 * k2 / (k1 + k2) * w ^ 2 / 2 := by
  subst ey2 ey1
  field_simp
  ring

/-- The share of bond 1 in the cell lengthening when both bonds carry the same force, k2/(k1 + k2), minus its share in the cell length, b1/(b1 + b2), equals (k2·b2 − k1·b1)/((k1 + k2)·(b1 + b2)). -/
theorem lengthening_share_sub_length_share (k1 k2 b1 b2 : ℝ) (hk1 : 0 < k1) (hk2 : 0 < k2) (hb1 : 0 < b1) (hb2 : 0 < b2) :
    k2 / (k1 + k2) - b1 / (b1 + b2) = (k2 * b2 - k1 * b1) / ((k1 + k2) * (b1 + b2)) := by
  field_simp
  ring

end PiezoelectricStiffeningAndPolarisationInA
